import Mathlib

/-!
# Avalanche breakdown of a drift layer with power-law ionisation: electron current and resistance exponent

An n-type drift layer is just fully depleted at breakdown. Electrons and holes ionise locally, without recombination, at rates αₑ and αₕ per unit path. Both are proportional to the field raised to the power ns, so kk = αₑ/αₕ is a positive constant. The variable sv is the integral of αₕ from the blocking junction to a given depth. Je is the electron current density there as a fraction of the constant total current density, and 1 − Je is the hole fraction. In the steady state, dJe/d(sv) = kk·Je + (1 − Je).

For ns > 1, with permittivity, mobility and ionisation law independent of doping, the specific resistance scales with breakdown voltage V as V^γ, where γ = (2·ns + 1)/(ns − 1). The theorems check a solution of the current equation and invert this formula for γ.
-/

open Real

namespace AvalancheBreakdownOfADriftLayer

/-- For positive sv and positive kk ≠ 1, the electron current fraction Je = [1 − exp(−(1 − kk)·sv)]/(1 − kk) has derivative kk·Je + (1 − Je) with respect to sv. -/
theorem electron_current_fraction_solves_ionisation_equation (sv kk Je : ℝ) (hsv : 0 < sv) (hkk : 0 < kk) (hne : 1 - kk ≠ 0)
    (eJe : Je = (1 - exp ((-(1 - kk)) * sv)) / (1 - kk)) :
    deriv (fun sv ↦ (1 - exp ((-(1 - kk)) * sv)) / (1 - kk)) sv = kk * Je + (1 - Je) := by
  subst eJe
  have hder : HasDerivAt (fun sv ↦ (1 - exp ((-(1 - kk)) * sv)) / (1 - kk)) _ sv :=
    (((hasDerivAt_id' _).const_mul (-(1 - kk))).exp.const_sub 1).div_const (1 - kk)
  rw [hder.deriv]
  field_simp
  ring

/-- For a positive ionisation exponent ns ≠ 1 and γ = (2·ns + 1)/(ns − 1) with γ ≠ 2, the ionisation exponent is recovered as ns = (γ + 1)/(γ − 2). -/
theorem ionisation_exponent_from_resistance_exponent (ns : ℝ) (hns : 0 < ns) (hne : (2 * ns + 1) / (ns - 1) - 2 ≠ 0) (hne1 : ns - 1 ≠ 0) :
    ((2 * ns + 1) / (ns - 1) + 1) / ((2 * ns + 1) / (ns - 1) - 2) = ns := by
  field_simp
  ring

end AvalancheBreakdownOfADriftLayer
